import Mathlib

/-!
# Heat flux in a slab heated at its surface: single image and cosine mode

A slab of thickness t and constant thermal conductivity k is heated at its surface z = 0, and its base z = t is held at temperature rise zero. Heat flow is steady, z is the depth, and x > 0 is the lateral distance from a narrow heater line of power P′ per unit length.

The logarithmic expression, including its factor 1/2, is πk/P′ times the temperature rise from the line and a single image sink at z = 2t. Its negative z-derivative is the heat flux in the +z direction times π/P′. This trial field does not satisfy the requirement of an insulated surface beside the line.

The hyperbolic expression belongs to a different heating, a surface flux proportional to cos(qx) with wavenumber q > 0. It is k times the depth-dependent factor of the temperature rise per unit flux amplitude.
-/

open Real

namespace HeatFluxInASlabHeated

/-- For the heater line with a single image sink, the heat flux into the base at lateral distance x, multiplied by π/P′, is 2t/(x² + t²). -/
theorem single_image_flux_at_base (x t : ℝ) (hx : 0 < x) (ht : 0 < t) :
    -deriv (fun z ↦ log ((x ^ 2 + (2 * t - z) ^ 2) / (x ^ 2 + z ^ 2)) / 2) t = 2 * t / (x ^ 2 + t ^ 2) := by
  have hder : HasDerivAt (fun z ↦ log ((x ^ 2 + (2 * t - z) ^ 2) / (x ^ 2 + z ^ 2)) / 2) _ t :=
    ((((((hasDerivAt_id' _).const_sub (2 * t)).fun_pow 2).const_add (x ^ 2)).fun_div (((hasDerivAt_id' _).fun_pow 2).const_add (x ^ 2)) (by positivity)).log (by positivity)).div_const 2
  rw [hder.deriv]
  field_simp
  ring

/-- For the same single-image field, the heat flux entering through the surface at distance x from the heater line, multiplied by π/P′, is 2t/(x² + 4t²). -/
theorem single_image_flux_through_surface (x t : ℝ) (hx : 0 < x) (ht : 0 < t) (hne : x ^ 2 + 0 ^ 2 ≠ 0) :
    -deriv (fun z ↦ log ((x ^ 2 + (2 * t - z) ^ 2) / (x ^ 2 + z ^ 2)) / 2) 0 = 2 * t / (x ^ 2 + 4 * t ^ 2) := by
  have hder : HasDerivAt (fun z ↦ log ((x ^ 2 + (2 * t - z) ^ 2) / (x ^ 2 + z ^ 2)) / 2) _ 0 :=
    ((((((hasDerivAt_id' _).const_sub (2 * t)).fun_pow 2).const_add (x ^ 2)).fun_div (((hasDerivAt_id' _).fun_pow 2).const_add (x ^ 2)) (by positivity)).log (by positivity)).div_const 2
  rw [hder.deriv]
  field_simp
  ring

/-- The depth profile sinh(q(t − z))/(q cosh(qt)) of the cosine mode has a negative z-derivative of 1 at the surface, which corresponds to a flux of unit amplitude. -/
theorem cosine_mode_unit_flux_at_surface (t q : ℝ) (ht : 0 < t) (hq : 0 < q) :
    -deriv (fun z ↦ sinh (q * (t - z)) / (q * cosh (q * t))) 0 = 1 := by
  have hder : HasDerivAt (fun z ↦ sinh (q * (t - z)) / (q * cosh (q * t))) _ 0 :=
    (((hasDerivAt_id' _).const_sub t).const_mul q).sinh.div_const (q * cosh (q * t))
  rw [hder.deriv]
  field_simp
  ring

end HeatFluxInASlabHeated
